import Mathlib

/-!
# Threshold shift from an acceptor sheet and reciprocal local overdrive in an n-channel transistor

In an n-channel transistor, acceptors pile up near both channel ends as a sheet below the gate oxide. Each channel position is treated as a one-dimensional capacitor in the depletion approximation, with threshold at a fixed surface potential. Bs is the background acceptor density, ds the sheet's depth, and Ws and Wz the depletion widths at threshold with and without the sheet. Equal surface potentials give the sheet's acceptors per area as ΔN = Bs(Wz² − Ws²)/(2·ds). The local threshold shift is q/Cox times ΔN − Bs(Wz − Ws), with q the elementary charge and Cox the oxide capacitance per area.

For conduction, us is the mean overdrive (gate voltage minus length-averaged threshold), and et is the local threshold minus that average. At vanishing drain voltage, a channel slice's resistance is proportional to 1/(us − et).
-/

open Real

namespace ThresholdShiftFromAnAcceptorSheet

/-- For positive Bs, Ws, Wz and ds, the added sheet density ΔN = Bs(Wz² − Ws²)/(2·ds) minus the background acceptors per area no longer depleted, Bs(Wz − Ws), equals ΔN times the factor 1 − 2·ds/(Wz + Ws). -/
theorem sheet_density_minus_lost_depletion_factors (Bs Ws Wz ds : ℝ) (hBs : 0 < Bs) (hWs : 0 < Ws) (hWz : 0 < Wz) (hds : 0 < ds) :
    Bs * (Wz ^ 2 - Ws ^ 2) / (2 * ds) - Bs * (Wz - Ws) = Bs * (Wz ^ 2 - Ws ^ 2) / (2 * ds) * (1 - 2 * ds / (Wz + Ws)) := by
  field_simp
  ring

/-- For a positive mean overdrive us and a positive threshold deviation et different from us, the reciprocal local overdrive 1/(us − et) equals 1/us plus the linear term et/us² plus the exact remainder et²/(us²(us − et)). -/
theorem reciprocal_local_overdrive_expansion (us et : ℝ) (hus : 0 < us) (het : 0 < et) (hne : us - et ≠ 0)
    (hne1 : us ^ 2 * (us - et) ≠ 0) :
    1 / (us - et) = 1 / us + et / us ^ 2 + et ^ 2 / (us ^ 2 * (us - et)) := by
  field_simp
  ring

end ThresholdShiftFromAnAcceptorSheet
